import Mathlib

/-!
# Sag of a wafer under its own weight: the rim condition and the paraboloid amplitude

A circular wafer (radius a, density ρ, Young's modulus E, Poisson's ratio v) sags under gravity g. It is an isotropic, linearly elastic membrane with small slopes, a pinned rim, no pretension and no bending stiffness. Put λ = (ρga/E)^(1/3) and s = r²/a², where r is the distance from the centre.

In the series solution of the force balance, the fixed rim requires 1−v = (3−v)z + (2/3)(5−v)z² + …, where z = b⁻³ and the centre stress is bEλ²/4.

In the energy method, the trial deflection is aλA[(1−s) + β(1−s²)/2], with amplitude A and shape parameter β. The scaled potential energy KA⁴/2 − LA is least at A³ = L/(2K), where

L = 1/2+β/3,
K = 1/3+5β/6+5β²/6+7β³/18+β⁴/14 + κ(1/2+2β/3+β²/4)²,
κ = (1+v)/(1−v).

The theorems insert z = 3/10 and β = 0 (the paraboloid), respectively.
-/

open Real

namespace SagOfAWaferUnderIts

/-- For a positive Poisson's ratio v, the first two terms of the series in the rim condition, evaluated at z = 3/10, add up to 6/5 − 9v/25. -/
theorem rim_series_first_two_terms_at_three_tenths (v : ℝ) (hv : 0 < v) :
    (3 - v) * 3 / 10 + 2 / 3 * (5 - v) * (3 / 10) ^ 2 = 6 / 5 - 9 * v / 25 := by
  ring

/-- At β = 0, where the trial shape is a paraboloid, the cubed amplitude L/(2K) equals 3(1 − v)/(7 − v), provided v is positive and 2K, 1 − v and 7 − v are nonzero. -/
theorem paraboloid_amplitude_cubed (v : ℝ) (hv : 0 < v)
    (hne : 2 * (1 / 3 + 5 * 0 / 6 + 5 * 0 ^ 2 / 6 + 7 * 0 ^ 3 / 18 + 0 ^ 4 / 14 + (1 + v) / (1 - v) * (1 / 2 + 2 * 0 / 3 + 0 ^ 2 / 4) ^ 2) ≠ 0)
    (hne1 : 1 - v ≠ 0) (hne2 : 7 - v ≠ 0) :
    (1 / 2 + 0 / 3) / (2 * (1 / 3 + 5 * 0 / 6 + 5 * 0 ^ 2 / 6 + 7 * 0 ^ 3 / 18 + 0 ^ 4 / 14 + (1 + v) / (1 - v) * (1 / 2 + 2 * 0 / 3 + 0 ^ 2 / 4) ^ 2)) = 3 * (1 - v) / (7 - v) := by
  grind

end SagOfAWaferUnderIts
